import Mathlib

/-!
# Fermi-level pinning by a U-shaped density of interface states

A charge-free insulator (thickness d, permittivity ε) separates a metal from a flat-band semiconductor (electron affinity χ) in equilibrium and carries the whole vacuum-level difference. Interface states, filled up to the Fermi level and neutral at u=0, have the metal-independent density D₀·cosh(u/Es) per area and energy, with energy scale Es. Here u=x−ps, where the barrier x is the conduction band edge minus the Fermi level, and ps is its value at neutrality. With As=q²dD₀/ε (q the elementary charge), Gauss's law gives the metal work function Φ=χ+ps+u+As·Es·sinh(u/Es), which is taken as given. Thus y=Φ−x equals χ plus the interface term As·Es·sinh((x−ps)/Es).

A quadratic density would instead make y cubic in x. In the last theorem only, As, Ds, Es and ts are the coefficients of y=As+Ds·s+Es·s²+ts·s³, where s is the barrier shifted and rescaled so that four equally spaced readings lie at s=0,1,2,3.
-/

open Real

namespace FermiLevelPinningByAU

/-- For positive u, Es and As, the pinning slope, written as the reciprocal of the nonzero derivative dΦ/du, equals 1/(1 + As·cosh(u/Es)). -/
theorem pinning_slope_eq_inv_one_add_cosh (u Es As : ℝ) (hu : 0 < u) (hEs : 0 < Es) (hAs : 0 < As)
    (hne : deriv (fun u ↦ u + As * Es * sinh (u / Es)) u ≠ 0) :
    1 / deriv (fun u ↦ u + As * Es * sinh (u / Es)) u = 1 / (1 + As * cosh (u / Es)) := by
  have hder : HasDerivAt (fun u ↦ u + As * Es * sinh (u / Es)) _ u :=
    (hasDerivAt_id' _).fun_add (((hasDerivAt_id' _).div_const Es).sinh.const_mul (As * Es))
  rw [hder.deriv]
  field_simp

/-- For positive x, ps, Es and As, the derivative of the interface term with respect to the neutrality barrier ps, at fixed x, Es and As, is −As·cosh((x − ps)/Es). -/
theorem interface_term_deriv_neutrality_barrier (x Es As ps : ℝ) (hx : 0 < x) (hEs : 0 < Es) (hAs : 0 < As) (hps : 0 < ps) :
    deriv (fun ps ↦ As * Es * sinh ((x - ps) / Es)) ps = (-As) * cosh ((x - ps) / Es) := by
  have hder : HasDerivAt (fun ps ↦ As * Es * sinh ((x - ps) / Es)) _ ps :=
    (((hasDerivAt_id' _).const_sub x).div_const Es).sinh.const_mul (As * Es)
  rw [hder.deriv]
  field_simp

/-- For positive x, ps, Es and As, the derivative of the interface term with respect to the energy scale Es, at fixed x, ps and As, is As·(sinh z − z·cosh z), where z = (x − ps)/Es. -/
theorem interface_term_deriv_energy_scale (x Es As ps : ℝ) (hx : 0 < x) (hEs : 0 < Es) (hAs : 0 < As) (hps : 0 < ps) :
    deriv (fun Es ↦ As * Es * sinh ((x - ps) / Es)) Es = As * (sinh ((x - ps) / Es) - (x - ps) / Es * cosh ((x - ps) / Es)) := by
  have hder : HasDerivAt (fun Es ↦ As * Es * sinh ((x - ps) / Es)) _ Es :=
    ((hasDerivAt_id' _).const_mul As).fun_mul ((hasDerivAt_const _ (x - ps)).fun_div (hasDerivAt_id' _) (by positivity)).sinh
  rw [hder.deriv]
  field_simp
  ring

/-- If a cubic in s with positive coefficients takes the values y₁, y₂, y₃, y₄ at the equally spaced barriers s = 0, 1, 2, 3, then its value at s = 1/2, midway between the first two, is (5y₁ + 15y₂ − 5y₃ + y₄)/16. -/
theorem cubic_interpolation_midway_between_first_two_barriers (Es Ds As ts : ℝ) (hEs : 0 < Es) (hDs : 0 < Ds) (hAs : 0 < As) (hts : 0 < ts) :
    (5 * As + 15 * (As + Ds + Es + ts) - 5 * (As + 2 * Ds + 4 * Es + 8 * ts) + (As + 3 * Ds + 9 * Es + 27 * ts)) / 16 = As + Ds / 2 + Es / 4 + ts / 8 := by
  ring

end FermiLevelPinningByAU
